import Mathlib

/-!
# Depolarisation field of a polar layer on a dielectric interlayer between shorted electrodes

A polar layer (thickness tf, background relative permittivity eb, fixed uniform polarisation p) lies on a dielectric interlayer (thickness td, relative permittivity ed) between short-circuited ideal electrodes. The layers and their interface hold no free charge. With vacuum permittivity e0, the displacement at field E is e0·eb·E + p in the polar layer and e0·ed·E in the interlayer. Upward components are positive; charges and capacitances are per area.

With Ss = eb·td + ed·tf, the fields are taken as given: EF0 = −p·td/(e0·Ss) in the polar layer (depolarisation field), ED0 = p·tf/(e0·Ss) in the interlayer. The bottom and top electrodes carry fs·p and −fs·p, where fs = ed·tf/Ss. The layer capacitances are cf = e0·eb/tf and cd = e0·ed/td. The total (free plus bound) sheet charges at bottom electrode, interface and top electrode are sg1, sg2, sg3.
-/

open Real

namespace DepolarisationFieldOfAPolarLayer

/-- At short circuit the displacement e0·ed·ED0 in the interlayer equals fs·p, the charge on the bottom electrode. -/
theorem interlayer_displacement_eq_fraction_of_polarisation (tf td eb ed e0 p Ss ED0 fs : ℝ) (htf : 0 < tf) (htd : 0 < td) (heb : 0 < eb)
    (hed : 0 < ed) (he0 : 0 < e0) (eSs : Ss = eb * td + ed * tf)
    (eED0 : ED0 = p * tf / (e0 * Ss)) (efs : fs = ed * tf / Ss) :
    e0 * ed * ED0 = fs * p := by
  subst efs eED0 eSs
  field_simp

/-- At short circuit the displacement e0·eb·EF0 + p in the polar layer also equals fs·p. -/
theorem polar_layer_displacement_eq_fraction_of_polarisation (tf td eb ed e0 p Ss EF0 fs : ℝ) (htf : 0 < tf) (htd : 0 < td) (heb : 0 < eb)
    (hed : 0 < ed) (he0 : 0 < e0) (eSs : Ss = eb * td + ed * tf)
    (eEF0 : EF0 = (-p) * td / (e0 * Ss)) (efs : fs = ed * tf / Ss) :
    e0 * eb * EF0 + p = fs * p := by
  subst efs eEF0 eSs
  field_simp
  ring

/-- The depolarisation field equals minus the uncompensated bound charge (1 − fs)·p divided by the background permittivity e0·eb of the polar layer. -/
theorem depolarisation_field_from_uncompensated_charge (tf td eb ed e0 p Ss EF0 fs : ℝ) (htf : 0 < tf) (htd : 0 < td) (heb : 0 < eb)
    (hed : 0 < ed) (he0 : 0 < e0) (eSs : Ss = eb * td + ed * tf)
    (eEF0 : EF0 = (-p) * td / (e0 * Ss)) (efs : fs = ed * tf / Ss) :
    (-(1 - fs)) * p / (e0 * eb) = EF0 := by
  subst efs eEF0 eSs
  field_simp
  ring

/-- The capacitances of the two layers add up to e0·Ss/(tf·td). -/
theorem sum_of_layer_capacitances (tf td eb ed e0 Ss cd cf : ℝ) (htf : 0 < tf) (htd : 0 < td) (heb : 0 < eb) (hed : 0 < ed)
    (he0 : 0 < e0) (eSs : Ss = eb * td + ed * tf) (ecd : cd = e0 * ed / td)
    (ecf : cf = e0 * eb / tf) :
    cf + cd = e0 * Ss / (tf * td) := by
  subst ecf ecd eSs
  field_simp

/-- The fraction fs of the bound charge that the electrodes compensate equals the interlayer capacitance divided by the sum of the two capacitances. -/
theorem compensated_fraction_eq_capacitance_ratio (tf td eb ed e0 cd cf Ss fs : ℝ) (htf : 0 < tf) (htd : 0 < td) (heb : 0 < eb)
    (hed : 0 < ed) (he0 : 0 < e0) (ecd : cd = e0 * ed / td) (ecf : cf = e0 * eb / tf)
    (eSs : Ss = eb * td + ed * tf) (efs : fs = ed * tf / Ss) :
    cd / (cf + cd) = fs := by
  subst efs eSs ecf ecd
  field_simp

/-- The potential −ED0·td of the interface, measured from the bottom electrode, equals −p/(cf + cd). -/
theorem interface_potential_from_capacitances (tf td eb ed e0 p Ss ED0 cd cf : ℝ) (htf : 0 < tf) (htd : 0 < td) (heb : 0 < eb)
    (hed : 0 < ed) (he0 : 0 < e0) (eSs : Ss = eb * td + ed * tf)
    (eED0 : ED0 = p * tf / (e0 * Ss)) (ecd : cd = e0 * ed / td) (ecf : cf = e0 * eb / tf) :
    (-p) / (cf + cd) = (-ED0) * td := by
  subst ecf ecd eED0 eSs
  field_simp

/-- In terms of the layer capacitances, the depolarisation field is −p/(tf·(cf + cd)). -/
theorem depolarisation_field_from_capacitances (tf td eb ed e0 p Ss EF0 cd cf : ℝ) (htf : 0 < tf) (htd : 0 < td) (heb : 0 < eb)
    (hed : 0 < ed) (he0 : 0 < e0) (eSs : Ss = eb * td + ed * tf)
    (eEF0 : EF0 = (-p) * td / (e0 * Ss)) (ecd : cd = e0 * ed / td) (ecf : cf = e0 * eb / tf) :
    (-p) / (tf * (cf + cd)) = EF0 := by
  subst ecf ecd eEF0 eSs
  field_simp

/-- The free charge on the bottom electrode and the bound charge on the lower face of the interlayer add up to p·tf/Ss. -/
theorem total_sheet_charge_at_bottom_electrode (tf td eb ed e0 p Ss ED0 fs sg1 : ℝ) (htf : 0 < tf) (htd : 0 < td) (heb : 0 < eb)
    (hed : 0 < ed) (he0 : 0 < e0) (eSs : Ss = eb * td + ed * tf)
    (eED0 : ED0 = p * tf / (e0 * Ss)) (efs : fs = ed * tf / Ss)
    (esg1 : sg1 = fs * p - e0 * (ed - 1) * ED0) :
    sg1 = p * tf / Ss := by
  subst esg1 efs eED0 eSs
  field_simp
  ring

/-- The bound charges on the upper face of the interlayer and the lower face of the polar layer add up to −p·(tf + td)/Ss. -/
theorem total_sheet_charge_at_interface (tf td eb ed e0 p Ss ED0 EF0 sg2 : ℝ) (htf : 0 < tf) (htd : 0 < td) (heb : 0 < eb)
    (hed : 0 < ed) (he0 : 0 < e0) (eSs : Ss = eb * td + ed * tf)
    (eED0 : ED0 = p * tf / (e0 * Ss)) (eEF0 : EF0 = (-p) * td / (e0 * Ss))
    (esg2 : sg2 = e0 * (ed - 1) * ED0 - p - e0 * (eb - 1) * EF0) :
    sg2 = (-p) * (tf + td) / Ss := by
  subst esg2 eEF0 eED0 eSs
  field_simp
  ring

/-- The free charge on the top electrode and the bound charge on the upper face of the polar layer add up to p·td/Ss. -/
theorem total_sheet_charge_at_top_electrode (tf td eb ed e0 p Ss EF0 fs sg3 : ℝ) (htf : 0 < tf) (htd : 0 < td) (heb : 0 < eb)
    (hed : 0 < ed) (he0 : 0 < e0) (eSs : Ss = eb * td + ed * tf)
    (eEF0 : EF0 = (-p) * td / (e0 * Ss)) (efs : fs = ed * tf / Ss)
    (esg3 : sg3 = (-fs) * p + p + e0 * (eb - 1) * EF0) :
    sg3 = p * td / Ss := by
  subst esg3 efs eEF0 eSs
  field_simp
  ring

/-- The total sheet charges at the two electrodes add up to minus that at the interface, so the three sheets together are neutral. -/
theorem electrode_sheet_charges_balance_interface_charge (tf td eb ed e0 p Ss ED0 fs sg1 EF0 sg2 sg3 : ℝ) (htf : 0 < tf) (htd : 0 < td)
    (heb : 0 < eb) (hed : 0 < ed) (he0 : 0 < e0) (eSs : Ss = eb * td + ed * tf)
    (eED0 : ED0 = p * tf / (e0 * Ss)) (efs : fs = ed * tf / Ss)
    (esg1 : sg1 = fs * p - e0 * (ed - 1) * ED0) (eEF0 : EF0 = (-p) * td / (e0 * Ss))
    (esg2 : sg2 = e0 * (ed - 1) * ED0 - p - e0 * (eb - 1) * EF0)
    (esg3 : sg3 = (-fs) * p + p + e0 * (eb - 1) * EF0) :
    sg1 + sg3 = -sg2 := by
  subst esg3 esg2 eEF0 esg1 efs eED0 eSs
  ring

/-- The sum (sg1 + sg2 − sg3)/(2·e0) of the vacuum fields of the three sheets, at a point above the first two and below the third, equals the depolarisation field EF0. -/
theorem sheet_charges_reproduce_depolarisation_field (tf td eb ed e0 p Ss EF0 ED0 fs sg1 sg2 sg3 : ℝ) (htf : 0 < tf) (htd : 0 < td)
    (heb : 0 < eb) (hed : 0 < ed) (he0 : 0 < e0) (eSs : Ss = eb * td + ed * tf)
    (eEF0 : EF0 = (-p) * td / (e0 * Ss)) (eED0 : ED0 = p * tf / (e0 * Ss))
    (efs : fs = ed * tf / Ss) (esg1 : sg1 = fs * p - e0 * (ed - 1) * ED0)
    (esg2 : sg2 = e0 * (ed - 1) * ED0 - p - e0 * (eb - 1) * EF0)
    (esg3 : sg3 = (-fs) * p + p + e0 * (eb - 1) * EF0) :
    (sg1 + sg2 - sg3) / (2 * e0) = EF0 := by
  subst esg3 esg2 esg1 efs eED0 eEF0 eSs
  field_simp
  ring

end DepolarisationFieldOfAPolarLayer
